import Mathlib

/-!
# Optical emission and capture-free filling of traps in a Schottky diode

Light of constant photon flux fl falls on the depletion layer of an n-type Schottky diode with uniformly distributed donors and deep traps. As a simplifying assumption, a trap is either neutral and empty or singly negative and filled with one electron. Light empties filled traps into the conduction band (cross-section su) and fills empty ones from the valence band (cross-section sv); thermal emission and carrier capture are neglected. All traps are filled when the exposure starts, and fs is the filled fraction at time t after that.

Nd and Nt are the donor and trap densities. The squares of the high-frequency capacitance at fixed voltage are ye with all traps empty, yf with all filled, and yi in the steady state under the light. Their common factor is Kc = qεA²/(2V), with elementary charge q, permittivity ε, contact area A and total potential drop V.
-/

open Real

namespace OpticalEmissionAndCaptureFreeFilling

/-- The exponential expression for the filled fraction satisfies the rate equation at every time t > 0: its time derivative is the filling rate of empty traps minus the emptying rate of filled traps. -/
theorem filled_fraction_satisfies_rate_equation (t fl su sv fs : ℝ) (ht : 0 < t) (hfl : 0 < fl) (hsu : 0 < su) (hsv : 0 < sv)
    (efs : fs = sv / (su + sv) + su / (su + sv) * exp ((-fl) * (su + sv) * t)) :
    deriv (fun t ↦ sv / (su + sv) + su / (su + sv) * exp ((-fl) * (su + sv) * t)) t = fl * sv * (1 - fs) - fl * su * fs := by
  subst efs
  have hder : HasDerivAt (fun t ↦ sv / (su + sv) + su / (su + sv) * exp ((-fl) * (su + sv) * t)) _ t :=
    (((hasDerivAt_id' _).const_mul ((-fl) * (su + sv))).exp.const_mul (su / (su + sv))).const_add (sv / (su + sv))
  rw [hder.deriv]
  field_simp
  ring

/-- The difference between the squared capacitances of the empty and steady states, divided by that between the empty and filled states, equals the steady filled fraction sv / (su + sv). -/
theorem steady_filled_fraction_from_squared_capacitances (su sv Kc Nd Nt ye yf yi : ℝ) (hsu : 0 < su) (hsv : 0 < sv) (hKc : 0 < Kc) (hNd : 0 < Nd)
    (hNt : 0 < Nt) (hne : ye - yf ≠ 0) (eye : ye = Kc * Nd) (eyf : yf = Kc * (Nd - Nt))
    (eyi : yi = Kc * (Nd - Nt * sv / (su + sv))) :
    (ye - yi) / (ye - yf) = sv / (su + sv) := by
  subst eyi eyf eye
  grind

end OpticalEmissionAndCaptureFreeFilling
